import Mathlib

/-!
# The Brinkman–Rice metal under pressure: identities of the Gutzwiller approximation

The half-filled Hubbard model with on-site repulsion U and a semi-elliptic band of half-width Dv is treated in the Gutzwiller approximation. With double occupancy d, the squared Gutzwiller factor is 4d for empty or doubly occupied sites and 2 − 4d for singly occupied sites; their product q renormalizes hopping. Per site, the free kinetic energy is −w and the total energy is −qw + Ud. Here u = U/Uc with Uc = 8w. The critical half-width is Dk = 3πU/32, so u = Dk/Dv. In the metal (u < 1), the quasiparticle weight Z is q at the energy minimum. Pressure p widens the band to D₀(1 + κp), leaving U fixed. At two pressures, r1 and r2 are the factors 1 + κp, and v1 and v2 the quasiparticle half-widths Z·Dv; these determine D₀ = (r2·v2 − r1·v1)/(r2² − r1²).
-/

open Real

namespace TheBrinkmanRiceMetalUnderPressure

/-- The hopping factor q, the product of the squared Gutzwiller factors 4d and 2 − 4d, equals 8d(1 − 2d). -/
theorem hopping_factor_in_terms_of_double_occupancy (d : ℝ) (hd : 0 < d) :
    4 * d * (2 - 4 * d) = 8 * d * (1 - 2 * d) := by
  ring

/-- The energy per site, the sum of the kinetic term −8wd(1 − 2d) and the interaction term 8wud, equals 16w(d − (1 − u)/4)² − w(1 − u)². -/
theorem gutzwiller_energy_completed_square (w d u : ℝ) (hw : 0 < w) (hd : 0 < d) (hu : 0 < u) :
    (-8) * w * d * (1 - 2 * d) + 8 * w * u * d = 16 * w * (d - (1 - u) / 4) ^ 2 - w * (1 - u) ^ 2 := by
  ring

/-- At the double occupancy d = (1 − u)/4, the vertex of the energy parabola, the hopping factor 8d(1 − 2d) equals 1 − u². -/
theorem hopping_factor_at_energy_vertex (u : ℝ) (hu : 0 < u) :
    8 * ((1 - u) / 4) * (1 - 2 * ((1 - u) / 4)) = 1 - u ^ 2 := by
  ring

/-- With D₀ = (r2·v2 − r1·v1)/(r2² − r1²) and r2² ≠ r1², the band half-width r1·D₀ at the first pressure minus the quasiparticle half-width v1 equals r2(r1·v2 − r2·v1)/(r2² − r1²). -/
theorem band_minus_quasiparticle_half_width (v1 v2 r1 r2 : ℝ) (hv1 : 0 < v1) (hv2 : 0 < v2) (hr1 : 0 < r1) (hr2 : 0 < r2)
    (hne : r2 ^ 2 - r1 ^ 2 ≠ 0) :
    r1 * (r2 * v2 - r1 * v1) / (r2 ^ 2 - r1 ^ 2) - v1 = r2 * (r1 * v2 - r2 * v1) / (r2 ^ 2 - r1 ^ 2) := by
  field_simp
  ring

/-- At fixed Dk, the derivative with respect to the half-width Dv of −4(Dv − Dk)²/(3π·Dv), the expression for the metal's ground-state energy per site, is −4(1 − Dk²/Dv²)/(3π). -/
theorem metal_energy_derivative_wrt_half_width (Dv Dk : ℝ) (hDv : 0 < Dv) (hDk : 0 < Dk) :
    deriv (fun Dv ↦ (-4) * (Dv - Dk) ^ 2 / (3 * π * Dv)) Dv = (-4) * (1 - Dk ^ 2 / Dv ^ 2) / (3 * π) := by
  have hder : HasDerivAt (fun Dv ↦ (-4) * (Dv - Dk) ^ 2 / (3 * π * Dv)) _ Dv :=
    ((((hasDerivAt_id' _).sub_const Dk).fun_pow 2).const_mul (-4)).fun_div ((hasDerivAt_id' _).const_mul (3 * π)) (by positivity)
  rw [hder.deriv]
  field_simp
  ring

end TheBrinkmanRiceMetalUnderPressure
